import Mathlib

/-!
# Second differences of the log contact resistivity of a metal/TiO₂/n-Ge contact

A metal/TiO₂/n-Ge contact at temperature T has an interlayer of thickness t, with barrier energy φ(t) = φ∞ + Δ·exp(−t/b) and transmission exp(−2κt). Thermionic emission with a thickness-independent Richardson constant, and with φ and κ independent of voltage, gives a contact resistivity ρ proportional to exp(φ(t)/(k_B·T) + 2κt). At equally spaced thicknesses t = n·d, n = 0, 1, 2, 3, the logarithm of ρ in a fixed unit is therefore

yₙ = aq + Bq·xqⁿ + Cq·n.

This form is the premise of the theorems. Here aq is the thickness-independent term, containing the Richardson constant and φ∞; Bq = Δ/(k_B·T); xq = exp(−d/b) is the factor by which the excess barrier φ − φ∞ decays per thickness step d; and Cq = 2κd. The theorems take all four as positive real numbers.
-/

open Real

namespace SecondDifferencesOfTheLogContact

/-- The second difference S₀ = y₀ − 2y₁ + y₂ of the log resistivity at thicknesses 0, d and 2d equals Bq·(1 − xq)², independent of aq and Cq. -/
theorem second_difference_log_resistivity_first_three_thicknesses (Bq xq Cq aq : ℝ) (hBq : 0 < Bq) (hxq : 0 < xq) (hCq : 0 < Cq) (haq : 0 < aq) :
    aq + Bq - 2 * (aq + Bq * xq + Cq) + (aq + Bq * xq ^ 2 + 2 * Cq) = Bq * (1 - xq) ^ 2 := by
  ring

/-- The second difference S₁ = y₁ − 2y₂ + y₃ of the log resistivity at thicknesses d, 2d and 3d equals xq·Bq·(1 − xq)², which is xq times S₀. -/
theorem second_difference_log_resistivity_last_three_thicknesses (Bq xq Cq aq : ℝ) (hBq : 0 < Bq) (hxq : 0 < xq) (hCq : 0 < Cq) (haq : 0 < aq) :
    aq + Bq * xq + Cq - 2 * (aq + Bq * xq ^ 2 + 2 * Cq) + (aq + Bq * xq ^ 3 + 3 * Cq) = xq * Bq * (1 - xq) ^ 2 := by
  ring

end SecondDifferencesOfTheLogContact
